import Mathlib

/-!
# Voltage-acceleration models for the breakdown life of a gate dielectric

A gate dielectric under constant voltage v breaks down after a time t. The exponential-V model sets t = A0·exp(−ga·v), the exponential-1/V model t = A0·exp(Hc/v), each with its own prefactor A0 and positive constants ga and Hc; a power law in v is the third model. The stress voltage is vs, and r is vs divided by the lower use voltage, with x = ln r.

The log life gain is the logarithm of life at use over life at stress. For models that share the life and the slope g = −d ln t/dv at vs, the gains divided by g·vs are 1 − 1/r (exponential-V), ln r (power law) and r − 1 (exponential-1/V).

In the last theorem v and vs are applied voltages, of which the dielectric carries v − v0 and vs − v0, with a constant offset v0.
-/

open Real

namespace VoltageAccelerationModelsForTheBreakdown

/-- In units of g·vs, the gain of the exponential-1/V model minus that of the exponential-V model is (r − 1)²/r. -/
theorem outer_gain_difference (r : ℝ) (hr : 0 < r) :
    r - 1 - (1 - 1 / r) = (r - 1) ^ 2 / r := by
  field_simp

/-- In units of g·vs, the distance from the power-law gain up to the exponential-1/V gain, minus its distance down to the exponential-V gain, is 2(sinh x − x). -/
theorem power_law_gain_distances_difference (x : ℝ) (hx : 0 < x) :
    exp x - 1 - x - (x - 1 + exp (-x)) = 2 * (sinh x - x) := by
  simp only [Real.sinh_eq, Real.cosh_eq, Real.tanh_eq_sinh_div_cosh]
  field_simp
  ring

/-- Over the common denominator v·(v − v0), the ratio of dielectric voltages (vs − v0)/(v − v0) minus the ratio of applied voltages vs/v has the numerator v0·(vs − v). -/
theorem offset_voltage_ratio_difference_numerator (v vs v0 : ℝ) (hv : 0 < v) (hvs : 0 < vs) (hv0 : 0 < v0) :
    (vs - v0) * v - vs * (v - v0) = v0 * (vs - v) := by
  ring

end VoltageAccelerationModelsForTheBreakdown
